import Mathlib

/-!
# Vertical transitions between two displaced parabolas

A point defect in an oxide has a ground and an excited electronic state. Along one vibrational coordinate Q, a length with associated mass M, both energy curves are parabolas. Eg and Ee are the ground-state and excited-state energies at Q. The ground-state minimum lies at Q = 0 with energy zero, the excited-state minimum at Q = dq > 0 with energy Ez > 0. Both curves have the angular frequency w, or wg (ground) and we (excited) where the two may differ. A vertical transition changes the electronic state at fixed Q, and its energy is the gap between the curves there. Absorption starts at the ground-state minimum, emission at the excited-state minimum. ER = M·w²·dq²/2 is the relaxation energy for equal frequencies, hb is the reduced Planck constant, and Shr = M·w·dq²/(2·hb) is the Huang–Rhys factor.
-/

open Real

namespace VerticalTransitionsBetweenTwoDisplacedParabolas

/-- For equal frequencies, the gap between the excited and ground curves is linear in Q: it equals Ez + ER at Q = 0 and changes with slope −M·w²·dq. -/
theorem energy_gap_linear_in_coordinate (M w dq Ez Q ER Ee Eg : ℝ) (hM : 0 < M) (hw : 0 < w) (hdq : 0 < dq) (hEz : 0 < Ez)
    (eER : ER = M * w ^ 2 * dq ^ 2 / 2) (eEe : Ee = Ez + M * w ^ 2 * (Q - dq) ^ 2 / 2)
    (eEg : Eg = M * w ^ 2 * Q ^ 2 / 2) :
    Ee - Eg = Ez + ER - M * w ^ 2 * dq * Q := by
  subst eEg eEe eER
  ring

/-- For equal frequencies, the vertical absorption energy is Ez plus Shr times the vibrational quantum hb·w. -/
theorem vertical_absorption_energy_eq_add_huang_rhys (M w dq Ez hb Shr : ℝ) (hM : 0 < M) (hw : 0 < w) (hdq : 0 < dq) (hEz : 0 < Ez)
    (hhb : 0 < hb) (eShr : Shr = M * w * dq ^ 2 / (2 * hb)) :
    Ez + M * w ^ 2 * (0 - dq) ^ 2 / 2 - M * w ^ 2 * 0 ^ 2 / 2 = Ez + Shr * hb * w := by
  subst eShr
  field_simp
  ring

/-- For equal frequencies, the vertical emission energy is Ez minus Shr times the vibrational quantum hb·w. -/
theorem vertical_emission_energy_eq_sub_huang_rhys (M w dq Ez hb Shr : ℝ) (hM : 0 < M) (hw : 0 < w) (hdq : 0 < dq) (hEz : 0 < Ez)
    (hhb : 0 < hb) (eShr : Shr = M * w * dq ^ 2 / (2 * hb)) :
    Ez + M * w ^ 2 * (dq - dq) ^ 2 / 2 - M * w ^ 2 * dq ^ 2 / 2 = Ez - Shr * hb * w := by
  subst eShr
  field_simp
  ring

/-- For equal frequencies, the mean of the vertical absorption and emission energies is Ez, the energy difference between the two minima. -/
theorem mean_of_vertical_energies_eq_minima_difference (M w dq Ez : ℝ) (hM : 0 < M) (hw : 0 < w) (hdq : 0 < dq) (hEz : 0 < Ez) :
    (Ez + M * w ^ 2 * (0 - dq) ^ 2 / 2 - M * w ^ 2 * 0 ^ 2 / 2 + (Ez + M * w ^ 2 * (dq - dq) ^ 2 / 2 - M * w ^ 2 * dq ^ 2 / 2)) / 2 = Ez := by
  ring

/-- For curves with frequencies wg and we, the mean of the vertical absorption and emission energies is Ez plus M·(we² − wg²)·dq²/4. -/
theorem mean_of_vertical_energies_with_two_frequencies (M wg we dq Ez : ℝ) (hM : 0 < M) (hwg : 0 < wg) (hwe : 0 < we) (hdq : 0 < dq)
    (hEz : 0 < Ez) :
    (Ez + M * we ^ 2 * (0 - dq) ^ 2 / 2 - M * wg ^ 2 * 0 ^ 2 / 2 + (Ez + M * we ^ 2 * (dq - dq) ^ 2 / 2 - M * wg ^ 2 * dq ^ 2 / 2)) / 2 = Ez + M * (we ^ 2 - wg ^ 2) * dq ^ 2 / 4 := by
  ring

end VerticalTransitionsBetweenTwoDisplacedParabolas
